import Mathlib

/-!
# Nucleation sites in a polycrystal: densities, boundary barrier and saturation

A new phase nucleates in a polycrystal whose grains are equal, space-filling truncated octahedra of edge length al. The grain size is the distance between opposite square faces, 2√2·al. The numbers kap2, kap1 and kap0 are the coefficients in the densities of grain boundaries, edges and corners.

A nucleus on a flat grain boundary is a lens of two equal spherical caps. Interface energies are isotropic and strain is neglected. sg is the energy per area of the interface between new and parent phase, gv the free energy released per volume of new phase, and q the grain boundary energy per area divided by 2·sg. vlens is the lens volume divided by the cube of the sphere radius.

Of nn sites per volume, each unused one nucleates independently at the constant rate rr. Nfill is the number of nuclei per volume at time t.
-/

open Real

namespace NucleationSitesInAPolycrystalDensities

/-- The grain boundary area per volume of the packed truncated octahedra equals kap2 divided by the grain size. -/
theorem boundary_area_per_volume_eq_kap2_div_grain_size (al kap2 : ℝ) (hal : 0 < al) (ekap2 : kap2 = (3 + 6 * √3) / 4) :
    (3 + 6 * √3) * al ^ 2 / (8 * √2 * al ^ 3) = kap2 / (2 * √2 * al) := by
  subst ekap2
  field_simp
  ring

/-- The length of grain edges per volume equals kap1 divided by the square of the grain size. -/
theorem edge_length_per_volume_eq_kap1_div_grain_size_sq (al kap1 : ℝ) (hal : 0 < al) (ekap1 : kap1 = 6 * √2) :
    12 * al / (8 * √2 * al ^ 3) = kap1 / (2 * √2 * al) ^ 2 := by
  subst ekap1
  field_simp
  ring

/-- The number of grain corners per volume equals kap0 divided by the cube of the grain size. -/
theorem corners_per_volume_eq_kap0_div_grain_size_cubed (al kap0 : ℝ) (hal : 0 < al) (ekap0 : kap0 = 12) :
    6 / (8 * √2 * al ^ 3) = kap0 / (2 * √2 * al) ^ 3 := by
  subst ekap0
  field_simp
  rw [Real.sq_sqrt (by positivity)]
  ring

/-- With lengths in units of the sphere radius, the area of the two caps minus 2q times the removed grain boundary area equals three times the lens volume. -/
theorem lens_net_surface_term_eq_three_volumes (q vlens : ℝ) (hq : 0 < q) (evlens : vlens = 2 * π * (2 / 3 - q + q ^ 3 / 3)) :
    4 * π * (1 - q) - 2 * π * q * (1 - q ^ 2) = 3 * vlens := by
  subst evlens
  ring

/-- At the sphere radius 2·sg/gv, the free energy of the lens-shaped nucleus equals 1 − 3q/2 + q³/2 times the barrier 16π·sg³/(3·gv²) of a spherical nucleus in the grain interior. -/
theorem lens_free_energy_at_critical_radius (sg gv q : ℝ) (hsg : 0 < sg) (hgv : 0 < gv) (hq : 0 < q) :
    (-gv) * (2 * π * (2 / 3 - q + q ^ 3 / 3)) * (2 * sg / gv) ^ 3 + 4 * π * sg * (1 - q) * (2 * sg / gv) ^ 2 - 2 * q * sg * π * (1 - q ^ 2) * (2 * sg / gv) ^ 2 = (1 - 3 * q / 2 + q ^ 3 / 2) * 16 * π * sg ^ 3 / (3 * gv ^ 2) := by
  field_simp
  ring

/-- If the number of nuclei per volume follows nn·(1 − exp(−rr·t)), its time derivative equals rr times the number of unused sites per volume. -/
theorem nucleation_rate_eq_rate_times_unused_sites (t rr nn Nfill : ℝ) (ht : 0 < t) (hrr : 0 < rr) (hnn : 0 < nn)
    (eNfill : Nfill = nn * (1 - exp ((-rr) * t))) :
    deriv (fun t ↦ nn * (1 - exp ((-rr) * t))) t = rr * (nn - Nfill) := by
  subst eNfill
  have hder : HasDerivAt (fun t ↦ nn * (1 - exp ((-rr) * t))) _ t :=
    (((hasDerivAt_id' _).const_mul (-rr)).exp.const_sub 1).const_mul nn
  rw [hder.deriv]
  ring

end NucleationSitesInAPolycrystalDensities
